import Mathlib

/-!
# Energy transfer in an elastic collision of a tin ion with a hydrogen molecule

A tin ion moving through hydrogen gas strikes a molecule that is at rest. The collision is elastic, and the molecule is treated as a particle without internal excitation. In the centre-of-mass frame the ion keeps its speed and only changes direction. Ms is the mass of the ion, mg is the mass of the hydrogen molecule, and y is the cosine of the ion's scattering angle in the centre-of-mass frame. The velocities after the collision, in the laboratory frame, enter through their components along and perpendicular to the ion's initial direction, in units of the ion's initial speed.
-/

open Real

namespace EnergyTransferInAnElasticCollision

/-- The ratio of the ion's kinetic energies after and before the collision, written as the sum of its squared velocity components in units of the initial speed, equals 1 − 2·mg·Ms·(1 − y)/(Ms + mg)². -/
theorem ion_energy_ratio_eq_one_sub_fractional_loss (Ms mg y : ℝ) (hMs : 0 < Ms) (hmg : 0 < mg) :
    ((Ms + mg * y) ^ 2 + mg ^ 2 * (1 - y ^ 2)) / (Ms + mg) ^ 2 = 1 - 2 * mg * Ms * (1 - y) / (Ms + mg) ^ 2 := by
  field_simp
  ring

/-- For the velocities given by the scattering cosine y, the kinetic energies of the ion and the recoiling molecule after the collision add up to the initial kinetic energy of the ion. All energies are divided by half the square of the ion's initial speed, so the total is Ms. -/
theorem kinetic_energy_of_ion_and_molecule_conserved (Ms mg y : ℝ) (hMs : 0 < Ms) (hmg : 0 < mg) :
    Ms * ((Ms + mg * y) ^ 2 + mg ^ 2 * (1 - y ^ 2)) / (Ms + mg) ^ 2 + mg * Ms ^ 2 * ((1 - y) ^ 2 + 1 - y ^ 2) / (Ms + mg) ^ 2 = Ms := by
  field_simp
  ring

end EnergyTransferInAnElasticCollision
